import Mathlib

/-!
# Capture and emission barriers of an electron trap with unequal stiffnesses

An electron trap is coupled to one classical mode with scaled coordinate x. The energy curve of the filled trap is L·x²/(1 + v), with its minimum at x = 0. That of the empty trap, with the electron at rest at the band edge, is W + L·(1 − x)², with its minimum at x = 1. W is the thermal energy, the difference between the two minima. ws is the optical energy, the vertical distance from the filled minimum up to the empty curve, and L = ws − W. The empty trap is stiffer than the filled one by the fraction v, so the stiffness ratio is 1 + v. A barrier is the height of the curve crossing above the starting minimum: the empty one for capture, the filled one for emission. For equal stiffnesses (v = 0), the crossing is at x = ws/(2·L).
-/

open Real

namespace CaptureAndEmissionBarriersOfAn

/-- The energy of the empty trap minus that of the filled trap is a quadratic polynomial in the mode coordinate x. Its quadratic term has the coefficient L·v/(1 + v). -/
theorem empty_minus_filled_energy_eq_quadratic (W L v x ws : ℝ) (hW : 0 < W) (hL : 0 < L) (hv : 0 < v) (ews : ws = W + L) :
    W + L * (1 - x) ^ 2 - L * x ^ 2 / (1 + v) = ws - 2 * L * x + v / (1 + v) * L * x ^ 2 := by
  subst ews
  field_simp
  ring

/-- At the crossing point for equal stiffnesses, the empty curve lies (ws − 2·W)²/(4·(ws − W)) above its own minimum. This height is the capture barrier. -/
theorem capture_barrier_of_equal_stiffness (W L ws : ℝ) (hW : 0 < W) (hL : 0 < L) (hne : 4 * (ws - W) ≠ 0) (ews : ws = W + L) :
    L * (ws / (2 * L) - 1) ^ 2 = (ws - 2 * W) ^ 2 / (4 * (ws - W)) := by
  subst ews
  grind

/-- At the crossing point for equal stiffnesses, the empty curve lies ws²/(4·(ws − W)) above the minimum of the filled curve. This height is the emission barrier. -/
theorem emission_barrier_of_equal_stiffness (W L ws : ℝ) (hW : 0 < W) (hL : 0 < L) (hne : 4 * (ws - W) ≠ 0) (ews : ws = W + L) :
    W + L * (ws / (2 * L) - 1) ^ 2 = ws ^ 2 / (4 * (ws - W)) := by
  subst ews
  grind

/-- If L equals (1 + v)·W, the energy curves of the empty and the filled trap meet at the minimum of the empty curve, x = 1. -/
theorem curves_meet_at_empty_minimum (W v : ℝ) (hW : 0 < W) (hv : 0 < v) :
    W + (1 + v) * W * (1 - 1) ^ 2 - (1 + v) * W * 1 ^ 2 / (1 + v) = 0 := by
  field_simp
  ring

end CaptureAndEmissionBarriersOfAn
